import Mathlib

/-!
# Grain growth in a columnar film with a bent side-number relation

Grains pass through the full thickness of a film, with uniform boundary energy γ and mobility M. By the von Neumann–Mullins law in mean-field form, a grain of radius R (area πR²) with mean side number n̄ obeys R dR/dt = (Mγ/6)(n̄ − 6). The relative size is u = R/R_c, where R_c is the radius at which n̄ = 6. The side number is taken as n̄ = 3 + 3u + 3 ep u(u − 1), where ep is the dimensionless bend coefficient, here positive; ep = 0 would be Hillert's straight line. The growth of R_c is written R_c dR_c/dt = gMγ/2 with constant g, so that relative size drifts as du/d(ln R_c) = (u − 1)(1 + ep u)/(g u) − u.
-/

open Real

namespace GrainGrowthInAColumnarFilm

/-- For the bent side-number relation, (n̄ − 6)/6, which is R dR/dt in units of Mγ, equals (u − 1)(1 + ep u)/2. -/
theorem growth_rate_factor_of_bent_side_number (u ep : ℝ) (hu : 0 < u) (hep : 0 < ep) :
    (3 + 3 * u + 3 * ep * u * (u - 1) - 6) / 6 = (u - 1) * (1 + ep * u) / 2 := by
  ring

/-- For g = (1 + ep)²/4 and ep ≠ 1, the expression g u² − (u − 1)(1 + ep u), which is the drift of relative size multiplied by −g u, equals (1 − ep)²/4 times the square of u − 2/(1 − ep). -/
theorem drift_numerator_is_perfect_square (u ep : ℝ) (hu : 0 < u) (hep : 0 < ep) (hne : 1 - ep ≠ 0) :
    (1 + ep) ^ 2 / 4 * u ^ 2 - (u - 1) * (1 + ep * u) = (1 - ep) ^ 2 / 4 * (u - 2 / (1 - ep)) ^ 2 := by
  field_simp
  ring

end GrainGrowthInAColumnarFilm
